import Mathlib

/-!
# Mean displacement and heat capacity of a classical anharmonic oscillator

A classical particle in thermal equilibrium at temperature T moves on a line, and x is its displacement from the potential minimum. For the potential cq·x² − g·x³ − f·x⁴, two formulas are taken as premises, both to first order in kT with k the Boltzmann constant. The mean displacement is 3g/(4cq²)·kT, and the heat capacity is k·[1 + (3f/(2cq²) + 15g²/(8cq³))·kT].

The Morse potential De·(1 − exp(−al·x))² has depth De and inverse range al. Its expansion to fourth order in x is cM·x² − gM·x³ − fM·x⁴. The symbol cW stands for the second derivative of the Morse potential with respect to x at the minimum, which is twice cM.
-/

open Real

namespace MeanDisplacementAndHeatCapacityOf

/-- With the spring constant K = 2cq, the expression 3g/K² equals 3g/(4cq²), the coefficient of kT in the mean displacement. -/
theorem mean_displacement_coefficient_from_spring_constant (cq g : ℝ) (hcq : 0 < cq) (hg : 0 < g) :
    3 * g / (2 * cq) ^ 2 = 3 * g / (4 * cq ^ 2) := by
  ring

/-- For the expanded Morse potential, the coefficient of kT in the mean displacement formula is 3/(4·De·al). -/
theorem morse_mean_displacement_coefficient (De al cM gM : ℝ) (hDe : 0 < De) (hal : 0 < al) (ecM : cM = De * al ^ 2)
    (egM : gM = De * al ^ 3) :
    3 * gM / (4 * cM ^ 2) = 3 / (4 * De * al) := by
  subst egM ecM
  field_simp

/-- For the expanded Morse potential, the coefficient of kT in the formula for the heat capacity divided by k is 1/De. -/
theorem morse_heat_capacity_coefficient (De al cM fM gM : ℝ) (hDe : 0 < De) (hal : 0 < al) (ecM : cM = De * al ^ 2)
    (efM : fM = (-7) / 12 * De * al ^ 4) (egM : gM = De * al ^ 3) :
    3 * fM / (2 * cM ^ 2) + 15 * gM ^ 2 / (8 * cM ^ 3) = 1 / De := by
  subst egM efM ecM
  field_simp
  ring

/-- If the second derivative cW is inserted in place of the quadratic coefficient cM, the formula for the heat capacity divided by k gives 1/(64·De) as the coefficient of kT. -/
theorem morse_heat_capacity_coefficient_with_curvature_as_quadratic_coefficient (De al cW fM gM : ℝ) (hDe : 0 < De) (hal : 0 < al) (ecW : cW = 2 * De * al ^ 2)
    (efM : fM = (-7) / 12 * De * al ^ 4) (egM : gM = De * al ^ 3) :
    3 * fM / (2 * cW ^ 2) + 15 * gM ^ 2 / (8 * cW ^ 3) = 1 / (64 * De) := by
  subst egM efM ecW
  field_simp
  ring

end MeanDisplacementAndHeatCapacityOf
